import Mathlib

/-!
# Water Flux Through a Growing Oxide at a Bonded Silicon Interface

Bare silicon is bonded to thermal oxide, and water trapped at the bond plane oxidizes the silicon. The new oxide, of thickness d, separates the bond plane from the silicon surface. Water crosses this layer by quasi-steady diffusion with constant diffusivity D, and the layer stores no water. At the silicon surface an irreversible reaction consumes water at the rate k·cs per area, with rate constant k. Here c0 is the concentration of dissolved water at the bond plane and cs the concentration at the silicon surface. D, k, d and c0 are positive, and cs is given as c0/(1 + k·d/D).
-/

open Real

namespace WaterFluxThroughAGrowingOxide

/-- With the surface concentration cs = c0/(1 + k·d/D), the diffusive water flux through the new oxide, D·(c0 − cs)/d, equals the reaction rate per area, k·cs. -/
theorem diffusion_flux_eq_reaction_rate (D k d c0 cs : ℝ) (hD : 0 < D) (hk : 0 < k) (hd : 0 < d) (hc0 : 0 < c0)
    (ecs : cs = c0 / (1 + k * d / D)) :
    D * (c0 - cs) / d = k * cs := by
  subst ecs
  field_simp
  ring

/-- With the same surface concentration, the reaction rate per area equals the bond-plane concentration c0 divided by the sum of the reaction resistance 1/k and the diffusion resistance d/D. -/
theorem reaction_rate_eq_conc_div_total_resistance (D k d c0 cs : ℝ) (hD : 0 < D) (hk : 0 < k) (hd : 0 < d) (hc0 : 0 < c0)
    (ecs : cs = c0 / (1 + k * d / D)) :
    k * cs = c0 / (1 / k + d / D) := by
  subst ecs
  field_simp

end WaterFluxThroughAGrowingOxide
